import Mathlib

/-!
# Isothermal expansion of a Gaussian plasma: field, radius and ion energy spectrum

A spherical, quasineutral plasma of cold ions (charge number Z, mass M) and inertialess electrons at uniform, constant temperature Th (energy units) expands from rest. Its density is proportional to exp(−r²/R²), where r is the distance from the centre and R the 1/e radius, initially R₀. Electron pressure balance gives the radial electric field ℰ through eℰ = 2·Th·r/R², with e the elementary charge.

In the field theorem, q is R. In the radius theorem, q is R₀, cq = √(Z·Th/M) is the ion sound speed and w = √ln(R/R₀), so R = q·exp(w²) and dR/dt = 2·cq·w. In the spectrum theorem, en is the ion kinetic energy, e0 = 2·Z·Th·ln(R/R₀) the energy of an ion at r = R, and spec the fraction of ions per unit energy. Derivatives are with respect to r, w and en, respectively.
-/

open Real

namespace IsothermalExpansionOfAGaussianPlasma

/-- At r > 0, the spherical divergence (1/r²)·d(r²·eℰ)/dr of eℰ = 2·Th·r/q² equals 6·Th/q², independent of r. Here q is the current plasma radius. -/
theorem divergence_of_linear_radial_field (r q Th : ℝ) (hr : 0 < r) (hq : 0 < q) (hTh : 0 < Th) :
    deriv (fun r ↦ r ^ 2 * 2 * Th * r / q ^ 2) r / r ^ 2 = 6 * Th / q ^ 2 := by
  have hder : HasDerivAt (fun r ↦ r ^ 2 * 2 * Th * r / q ^ 2) _ r :=
    (((((hasDerivAt_id' _).fun_pow 2).mul_const 2).mul_const Th).fun_mul (hasDerivAt_id' _)).div_const (q ^ 2)
  rw [hder.deriv]
  field_simp
  ring

/-- For the radius R = q·exp(w²), with q the initial radius, and the expansion speed V = 2·cq·w at w > 0, the acceleration written as V·(dV/dw)/(dR/dw) equals 2·cq²/R. -/
theorem parametric_radius_satisfies_acceleration_law (q w cq : ℝ) (hq : 0 < q) (hw : 0 < w) (hcq : 0 < cq)
    (hne : deriv (fun w ↦ q * exp (w ^ 2)) w ≠ 0) :
    deriv (fun w ↦ 2 * cq * w) w / deriv (fun w ↦ q * exp (w ^ 2)) w * 2 * cq * w = 2 * cq ^ 2 / (q * exp (w ^ 2)) := by
  have hder1 : HasDerivAt (fun w ↦ 2 * cq * w) _ w :=
    (hasDerivAt_id' _).const_mul (2 * cq)
  have hder2 : HasDerivAt (fun w ↦ q * exp (w ^ 2)) _ w :=
    ((hasDerivAt_id' _).fun_pow 2).exp.const_mul q
  rw [hder1.deriv, hder2.deriv]
  field_simp
  ring

/-- At positive energy en, the derivative of the ion spectrum spec = (2/√π)·√en/e0^(3/2)·exp(−en/e0) with respect to en equals (1/(2·en) − 1/e0)·spec. -/
theorem energy_derivative_of_ion_spectrum (en e0 spec : ℝ) (hen : 0 < en) (he0 : 0 < e0)
    (espec : spec = 2 / √π * √en / (√e0) ^ 3 * exp ((-en) / e0)) :
    deriv (fun en ↦ 2 / √π * √en / (√e0) ^ 3 * exp ((-en) / e0)) en = (1 / (2 * en) - 1 / e0) * spec := by
  subst espec
  have hder : HasDerivAt (fun en ↦ 2 / √π * √en / (√e0) ^ 3 * exp ((-en) / e0)) _ en :=
    ((((hasDerivAt_id' _).sqrt (by positivity)).const_mul (2 / √π)).div_const ((√e0) ^ 3)).fun_mul ((hasDerivAt_id' _).fun_neg.div_const e0).exp
  rw [hder.deriv]
  field_simp
  rw [Real.sq_sqrt (by positivity)]
  ring

end IsothermalExpansionOfAGaussianPlasma
